import Mathlib

/-!
# Kink current and regenerative breakdown in a floating-body polysilicon transistor

A floating-body p-channel polysilicon transistor is in steady state at fixed gate voltage. Above saturation, its channel supplies a constant hole current I_ch. Impact ionisation in a zone near the drain multiplies the entering hole current by Ms. Each generated electron reaching the body draws bs > 0 extra holes from the source. The generated fraction of the drain current I_D is qs = 1 − 1/Ms. Current balance, taken as given, yields I_D/I_ch = Ms/(1 − bs(Ms − 1)), with breakdown at multiplication 1 + 1/bs.

Ia and Ib denote voltages: Ia is source potential minus drain potential, and Ib is the saturation voltage. Their difference drops across the fixed-length zone, giving a uniform field E. With equal electron and hole ionisation coefficients proportional to exp(−E₀/E), ln(1 − I_ch/I_D) is linear in x = 1/(Ia − Ib).
-/

open Real

namespace KinkCurrentAndRegenerativeBreakdownIn

/-- With I_ch/I_D = (1 − bs(Ms − 1))/Ms, the excess fraction 1 − I_ch/I_D equals 1 + bs times the generated fraction 1 − 1/Ms. -/
theorem excess_fraction_eq_one_add_feedback_mul_generated_fraction (Ms bs : ℝ) (hMs : 0 < Ms) (hbs : 0 < bs) :
    1 - (1 - bs * (Ms - 1)) / Ms = (1 + bs) * (1 - 1 / Ms) := by
  field_simp
  ring

/-- Substituting Ms = 1/(1 − qs) into the current ratio I_D/I_ch = Ms/(1 − bs(Ms − 1)) gives 1/(1 − (1 + bs)qs), provided the denominators are nonzero. -/
theorem drain_current_ratio_in_terms_of_generated_fraction (bs qs : ℝ) (hbs : 0 < bs) (hqs : 0 < qs) (hne : 1 - bs * (1 / (1 - qs) - 1) ≠ 0)
    (hne1 : 1 - qs ≠ 0) (hne2 : 1 - (1 + bs) * qs ≠ 0) :
    1 / (1 - qs) / (1 - bs * (1 / (1 - qs) - 1)) = 1 / (1 - (1 + bs) * qs) := by
  field_simp
  ring

/-- At fixed applied voltage Ia ≠ Ib, the derivative of the inverse excess voltage x = 1/(Ia − Ib) with respect to the saturation voltage Ib is x². -/
theorem deriv_inverse_excess_voltage_wrt_saturation_voltage (Ia Ib : ℝ) (hIa : 0 < Ia) (hIb : 0 < Ib) (hne : Ia - Ib ≠ 0) :
    deriv (fun Ib ↦ 1 / (Ia - Ib)) Ib = (1 / (Ia - Ib)) ^ 2 := by
  have hder : HasDerivAt (fun Ib ↦ 1 / (Ia - Ib)) _ Ib :=
    (hasDerivAt_const _ 1).fun_div ((hasDerivAt_id' _).const_sub Ia) hne
  rw [hder.deriv]
  field_simp
  ring

/-- The derivative of the breakdown multiplication 1 + 1/bs with respect to the feedback factor bs is −1/bs². -/
theorem deriv_breakdown_multiplication_wrt_feedback_factor (bs : ℝ) (hbs : 0 < bs) :
    deriv (fun bs ↦ 1 + 1 / bs) bs = (-1) / bs ^ 2 := by
  have hder : HasDerivAt (fun bs ↦ 1 + 1 / bs) _ bs :=
    ((hasDerivAt_const _ 1).fun_div (hasDerivAt_id' _) (by positivity)).const_add 1
  rw [hder.deriv]
  ring

end KinkCurrentAndRegenerativeBreakdownIn
